import Mathlib

/-!
# Escape of an electron from its parent ion by diffusion

A thermalised electron diffuses in the Coulomb attraction of a single positive ion, in a homogeneous medium of uniform temperature T with no applied field. It is removed when it first touches the ion.

The separation of electron and ion is r, and s is its initial value. The contact radius is a, with a < s. The Onsager radius is q = e²/(4πε₀εᵣk_BT), the separation at which the attraction energy has magnitude k_BT.

The probability that contact never happens is pa, given by the premise pa = (exp(−q/s) − exp(−q/a))/(1 − exp(−q/a)). For a point-like ion (a → 0) the escape probability is exp(−q/s). As a function of the starting separation r, the escape probability u obeys u″ + (2/r − q/r²)u′ = 0, which has the integrating factor r² exp(q/r).
-/

open Real

namespace EscapeOfAnElectronFromIts

/-- The derivative of the integrating factor r² exp(q/r) with respect to the separation r is the factor itself times 2/r − q/r². -/
theorem deriv_integrating_factor_of_escape_equation (r q : ℝ) (hr : 0 < r) (hq : 0 < q) :
    deriv (fun r ↦ r ^ 2 * exp (q / r)) r = r ^ 2 * exp (q / r) * (2 / r - q / r ^ 2) := by
  have hder : HasDerivAt (fun r ↦ r ^ 2 * exp (q / r)) _ r :=
    ((hasDerivAt_id' _).fun_pow 2).fun_mul ((hasDerivAt_const _ q).fun_div (hasDerivAt_id' _) (by positivity)).exp
  rw [hder.deriv]
  field_simp
  ring

/-- The escape probability for a point-like ion minus that for an ion of contact radius a equals exp(−q/a) (1 − exp(−q/s)) / (1 − exp(−q/a)). -/
theorem point_ion_escape_sub_finite_contact_escape (q a s pa : ℝ) (hq : 0 < q) (ha : 0 < a) (hs : 0 < s) (hne : 1 - exp ((-q) / a) ≠ 0)
    (epa : pa = (exp ((-q) / s) - exp ((-q) / a)) / (1 - exp ((-q) / a))) :
    exp ((-q) / s) - pa = exp ((-q) / a) * (1 - exp ((-q) / s)) / (1 - exp ((-q) / a)) := by
  subst epa
  grind

end EscapeOfAnElectronFromIts
